import Mathlib

/-!
# Long-wavelength structure factors of a binary fluid: Bhatia–Thornton and Kirkwood–Buff expressions

A classical binary fluid in equilibrium has mole fractions x and y = 1 − x, number density rho, thermal energy kT and isothermal compressibility kap. gpp is ∂²g/∂x² at fixed temperature and pressure (g: Gibbs energy per molecule); dl = rho·(v₁ − v₂), with partial molecular volumes vᵢ. btcc, btnc, btnn are the Bhatia–Thornton expressions for the long-wavelength concentration–concentration, number–concentration and number–number structure factors S_cc, S_Nc, S_NN. The Kirkwood–Buff expressions use volume integrals Gᵢⱼ of the pair correlations. Both sets are assumed.

J11, J12, J22 are orientation-averaged integrals of exp(−U/kT) − 1 over separation (U: pair energy). pz is pressure/kT through second order in activities z1, z2, with quadratic part quadJ/2; den1, den2 are the corresponding species densities. B11, B12, B22 are second virial coefficients per molecule, Bmix their mixture value. f1, f2 are real scattering amplitudes, fbar their composition-weighted mean.
-/

open Real

namespace LongWavelengthStructureFactorsOfA

/-- With pressure/kT truncated at second order in the activities, pz = z1 + z2 + quadJ/2, and each species density given by zᵢ ∂pz/∂zᵢ, pz minus the two densities equals −quadJ/2. -/
theorem activity_expansion_pressure_minus_densities (z1 z2 J11 J12 J22 den1 den2 quadJ pz : ℝ) (hz1 : 0 < z1) (hz2 : 0 < z2)
    (eden1 : den1 = z1 * deriv (fun z1 ↦ z1 + z2 + (J11 * z1 ^ 2 + 2 * J12 * z1 * z2 + J22 * z2 ^ 2) / 2) z1)
    (eden2 : den2 = z2 * deriv (fun z2 ↦ z1 + z2 + (J11 * z1 ^ 2 + 2 * J12 * z1 * z2 + J22 * z2 ^ 2) / 2) z2)
    (equadJ : quadJ = J11 * z1 ^ 2 + 2 * J12 * z1 * z2 + J22 * z2 ^ 2)
    (epz : pz = z1 + z2 + quadJ / 2) :
    pz - den1 - den2 = (-quadJ) / 2 := by
  subst epz equadJ eden2 eden1
  have hder1 : HasDerivAt (fun z1 ↦ z1 + z2 + (J11 * z1 ^ 2 + 2 * J12 * z1 * z2 + J22 * z2 ^ 2) / 2) _ z1 :=
    ((hasDerivAt_id' _).add_const z2).fun_add ((((((hasDerivAt_id' _).fun_pow 2).const_mul J11).fun_add (((hasDerivAt_id' _).const_mul (2 * J12)).mul_const z2)).add_const (J22 * z2 ^ 2)).div_const 2)
  have hder2 : HasDerivAt (fun z2 ↦ z1 + z2 + (J11 * z1 ^ 2 + 2 * J12 * z1 * z2 + J22 * z2 ^ 2) / 2) _ z2 :=
    ((hasDerivAt_id' _).const_add z1).fun_add (((((hasDerivAt_id' _).const_mul (2 * J12 * z1)).const_add (J11 * z1 ^ 2)).fun_add (((hasDerivAt_id' _).fun_pow 2).const_mul J22)).div_const 2)
  rw [hder1.deriv, hder2.deriv]
  ring

/-- With the closed-box values G₁₁ = −1/(rho·x), G₂₂ = −1/(rho·y) and G₁₂ = 0 inserted, the Kirkwood–Buff expression for S_cc is zero (stated as expression + 1 = 1). -/
theorem kirkwood_buff_scc_vanishes_for_closed_box_integrals (x rho y : ℝ) (hx : 0 < x) (hrho : 0 < rho) (hne : rho * y ≠ 0) (ey : y = 1 - x) :
    x * (1 - x) * (1 + rho * x * (1 - x) * ((-1) / (rho * x) + (-1) / (rho * y) - 2 * 0)) + 1 = 1 := by
  subst ey
  grind

/-- With the closed-box values G₁₁ = −1/(rho·x), G₂₂ = −1/(rho·y) and G₁₂ = 0 inserted, the Kirkwood–Buff expression for S_Nc is zero (stated as expression + 1 = 1). -/
theorem kirkwood_buff_snc_vanishes_for_closed_box_integrals (x rho y : ℝ) (hx : 0 < x) (hrho : 0 < rho) (hne : rho * y ≠ 0) (ey : y = 1 - x) :
    rho * x * (1 - x) * (x * ((-1) / (rho * x) - 0) - (1 - x) * ((-1) / (rho * y) - 0)) + 1 = 1 := by
  subst ey
  grind

/-- With the closed-box values G₁₁ = −1/(rho·x), G₂₂ = −1/(rho·y) and G₁₂ = 0 inserted, the Kirkwood–Buff expression for S_NN is zero (stated as expression + 1 = 1). -/
theorem kirkwood_buff_snn_vanishes_for_closed_box_integrals (x rho y : ℝ) (hx : 0 < x) (hrho : 0 < rho) (hne : rho * y ≠ 0) (ey : y = 1 - x) :
    1 + rho * (x ^ 2 * ((-1) / (rho * x)) + 2 * x * (1 - x) * 0 + (1 - x) ^ 2 * ((-1) / (rho * y))) + 1 = 1 := by
  subst ey
  field_simp
  ring

/-- For the Bhatia–Thornton expressions, the combination S_NN − S_Nc²/S_cc equals rho·kT·kap. -/
theorem compressibility_from_bhatia_thornton_structure_factors (rho kT kap gpp dl btcc btnc btnn : ℝ) (hrho : 0 < rho) (hkT : 0 < kT) (hkap : 0 < kap)
    (hgpp : 0 < gpp) (ebtcc : btcc = kT / gpp) (ebtnc : btnc = (-dl) * btcc)
    (ebtnn : btnn = rho * kT * kap + dl ^ 2 * btcc) :
    btnn - btnc ^ 2 / btcc = rho * kT * kap := by
  subst ebtnn ebtnc ebtcc
  field_simp
  ring

/-- The expression fbar² + (f1 − f2)²·x·y for the long-wavelength scattered intensity per molecule of a mixture of ideal gases equals the mean square amplitude x·f1² + y·f2². -/
theorem ideal_gas_mixture_intensity_eq_mean_square_amplitude (x f1 f2 y fbar : ℝ) (hx : 0 < x) (ey : y = 1 - x) (efbar : fbar = x * f1 + y * f2) :
    fbar ^ 2 + (f1 - f2) ^ 2 * x * y = x * f1 ^ 2 + y * f2 ^ 2 := by
  subst efbar ey
  ring

/-- Inserting the dilute-gas values Gᵢⱼ = −2Bᵢⱼ in the Kirkwood–Buff expression for S_NN gives 1 − 2·rho·Bmix, where Bmix = x²·B11 + 2·x·y·B12 + y²·B22. The statement is made for positive B11, B12 and B22. -/
theorem kirkwood_buff_snn_with_second_virial_coefficients (x rho B11 B12 B22 y Bmix : ℝ) (hx : 0 < x) (hrho : 0 < rho) (hB11 : 0 < B11)
    (hB12 : 0 < B12) (hB22 : 0 < B22) (ey : y = 1 - x)
    (eBmix : Bmix = x ^ 2 * B11 + 2 * x * y * B12 + y ^ 2 * B22) :
    1 + rho * (x ^ 2 * ((-2) * B11) + 2 * x * (1 - x) * ((-2) * B12) + (1 - x) ^ 2 * ((-2) * B22)) = 1 - 2 * rho * Bmix := by
  subst eBmix ey
  ring

end LongWavelengthStructureFactorsOfA
